import Mathlib

/-!
# Elastic attraction between two point kinks on a dislocation

A dislocation in an isotropic elastic medium with Poisson ratio ns runs along z and glides in the (z,y) plane, with Burgers vector b = |b|(cos th, sin th). It advances by forming two opposite kinks. Blin's elastic energy integrates [(b·dl₁)(b·dl₂) + (b×dl₁)·(b×dl₂)/(1−ns)]/R over pairs of line elements a distance R apart; p and q are their slopes dy/dz. Define A = cos²(th) + sin²(th)/(1−ns), B = −ns·sin(th)·cos(th)/(1−ns) and D = sin²(th) + cos²(th)/(1−ns). A1, B1, D1 stand for A, B, D, taken as arbitrary reals. The kink interaction is a negative constant times the integral of G = D/R − (AZ+2BY)/(R(R+Z)) over both kinks' heights. Here Z and Y are the separations along z and y between points on the two kinks, and R = √(Z²+Y²). For point kinks, Y = 0 and Z is the kink separation.
-/

open Real

namespace ElasticAttractionBetweenTwoPointKinks

/-- For two line elements with slopes p and q, and for ns > 0, ns ≠ 1, the numerator of Blin's integrand divided by |b|² dz₁ dz₂ equals A + B(p + q) + D·p·q. -/
theorem blin_numerator_in_terms_of_slopes (p q th ns : ℝ) (hns : 0 < ns) (hne : 1 - ns ≠ 0) :
    (cos th + sin th * p) * (cos th + sin th * q) + (cos th * p - sin th) * (cos th * q - sin th) / (1 - ns) = (cos th) ^ 2 + (sin th) ^ 2 / (1 - ns) - ns * sin th * cos th / (1 - ns) * (p + q) + ((sin th) ^ 2 + (cos th) ^ 2 / (1 - ns)) * p * q := by
  field_simp
  ring

/-- At Y = 0 and Z > 0, the kernel G of the kink interaction equals (2·D1 − A1)/(2Z). -/
theorem kink_interaction_kernel_at_zero_height_difference (Z A1 B1 D1 : ℝ) (hZ : 0 < Z) (hne : √(Z ^ 2 + 0 ^ 2) ≠ 0)
    (hne1 : √(Z ^ 2 + 0 ^ 2) * (√(Z ^ 2 + 0 ^ 2) + Z) ≠ 0) :
    D1 / √(Z ^ 2 + 0 ^ 2) - (A1 * Z + 2 * B1 * 0) / (√(Z ^ 2 + 0 ^ 2) * (√(Z ^ 2 + 0 ^ 2) + Z)) = (2 * D1 - A1) / (2 * Z) := by
  grind

/-- For ns > 0, ns ≠ 1, the factor 2D − A in the point-kink interaction equals ((1 + ns)·cos²(th) + (1 − 2·ns)·sin²(th))/(1 − ns). -/
theorem point_kink_coefficient_in_angle_and_poisson_ratio (th ns : ℝ) (hns : 0 < ns) (hne : 1 - ns ≠ 0) :
    2 * ((sin th) ^ 2 + (cos th) ^ 2 / (1 - ns)) - ((cos th) ^ 2 + (sin th) ^ 2 / (1 - ns)) = ((1 + ns) * (cos th) ^ 2 + (1 - 2 * ns) * (sin th) ^ 2) / (1 - ns) := by
  field_simp
  ring

end ElasticAttractionBetweenTwoPointKinks
